import Mathlib

/-!
# Carrier currents in an avalanching depletion layer with a constant ionisation ratio

In the depletion layer of a reverse-biased junction, electrons drift from the p side to the n side and holes drift the opposite way. The state is steady, impact ionisation is the only source of carriers in the layer, and there is no recombination. The ionisation rates αₙ (electrons) and αₚ (holes) are given functions of position with the constant ratio k = αₙ/αₚ.

The variable u is the integral of αₚ from the p side to the point considered, and U is this integral over the whole layer. All current densities are magnitudes: ja is that of the electrons entering at the p side, jb that of the holes entering at the n side, Jnu that of the electrons at u, and Js the total. The abbreviation ys stands for exp(−(1 − k)U).
-/

open Real

namespace CarrierCurrentsInAnAvalanchingDepletion

/-- The derivative of the electron current density with respect to u equals k times the electron current density plus the hole current density, Js − Jnu. -/
theorem deriv_electron_current_eq_ionisation_sum (k u U ja jb ys Js Jnu : ℝ) (hk : 0 < k) (hu : 0 < u) (hU : 0 < U) (hja : 0 < ja)
    (hjb : 0 < jb) (hne : ys - k ≠ 0) (hne1 : 1 - k ≠ 0)
    (hne2 : exp ((-(1 - k)) * U) - k ≠ 0) (eys : ys = exp ((-(1 - k)) * U))
    (eJs : Js = (1 - k) * (jb + ja * ys) / (ys - k))
    (eJnu : Jnu = Js / (1 - k) * (1 - exp ((-(1 - k)) * u)) + ja * exp ((-(1 - k)) * u)) :
    deriv (fun u ↦ (1 - k) * (jb + ja * exp ((-(1 - k)) * U)) / (exp ((-(1 - k)) * U) - k) / (1 - k) * (1 - exp ((-(1 - k)) * u)) + ja * exp ((-(1 - k)) * u)) u = k * Jnu + (Js - Jnu) := by
  subst eJnu eJs eys
  have hder : HasDerivAt (fun u ↦ (1 - k) * (jb + ja * exp ((-(1 - k)) * U)) / (exp ((-(1 - k)) * U) - k) / (1 - k) * (1 - exp ((-(1 - k)) * u)) + ja * exp ((-(1 - k)) * u)) _ u :=
    ((((hasDerivAt_id' _).const_mul (-(1 - k))).exp.const_sub 1).const_mul ((1 - k) * (jb + ja * exp ((-(1 - k)) * U)) / (exp ((-(1 - k)) * U) - k) / (1 - k))).fun_add (((hasDerivAt_id' _).const_mul (-(1 - k))).exp.const_mul ja)
  rw [hder.deriv]
  field_simp
  ring

/-- At the p side, where u = 0, the expression for the electron current density equals the injected electron current density ja. -/
theorem electron_current_at_p_side (k U ja jb : ℝ) (hk : 0 < k) (hU : 0 < U) (hja : 0 < ja) (hjb : 0 < jb) (hne : 1 - k ≠ 0)
    (hne1 : exp ((-(1 - k)) * U) - k ≠ 0) :
    (1 - k) * (jb + ja * exp ((-(1 - k)) * U)) / (exp ((-(1 - k)) * U) - k) / (1 - k) * (1 - exp ((-(1 - k)) * 0)) + ja * exp ((-(1 - k)) * 0) = ja := by
  norm_num

/-- At the n side, where u = U, the total current density minus the electron current density equals the injected hole current density jb. -/
theorem hole_current_at_n_side (k U ja jb ys Js : ℝ) (hk : 0 < k) (hU : 0 < U) (hja : 0 < ja) (hjb : 0 < jb)
    (hne : ys - k ≠ 0) (hne1 : 1 - k ≠ 0) (hne2 : exp ((-(1 - k)) * U) - k ≠ 0)
    (eys : ys = exp ((-(1 - k)) * U)) (eJs : Js = (1 - k) * (jb + ja * ys) / (ys - k)) :
    Js - ((1 - k) * (jb + ja * exp ((-(1 - k)) * U)) / (exp ((-(1 - k)) * U) - k) / (1 - k) * (1 - exp ((-(1 - k)) * U)) + ja * exp ((-(1 - k)) * U)) = jb := by
  subst eJs eys
  grind

end CarrierCurrentsInAnAvalanchingDepletion
